import Mathlib

/-!
# Response of hopping and UHF binding in a phosphorus donor pair in silicon

Two phosphorus donors in silicon, a distance R apart, are modelled as a two-electron Hubbard dimer with hydrogenic envelopes of radius a, neglecting overlap. The variable xs is R/a. The hopping is taken as t = E_c(1 + xs)exp(−xs) and the on-site repulsion as U = 5E_c/8, where E_c = e²/(4πε₀εa) and ε is the dielectric constant. For U > 2t, the unrestricted Hartree–Fock (UHF) binding energy is B = 2t²/U.

The variable lam multiplies ε at fixed effective mass and fixed R, so that a scales as lam and E_c as 1/lam². With xs and the energy unit E_c taken at lam = 1, the hopping is then (1 + xs/lam)exp(−xs/lam)/lam² and the repulsion is 5/(8 lam²).
-/

open Real

namespace ResponseOfHoppingAndUhfBinding

/-- For xs > 0, the logarithmic derivative of the hopping t/E_c = (1 + xs)exp(−xs) with respect to the reduced donor spacing, d ln(t/E_c)/d ln xs, equals −xs²/(1 + xs). -/
theorem hopping_log_derivative_wrt_spacing (xs : ℝ) (hxs : 0 < xs) :
    xs * deriv (fun xs ↦ (1 + xs) * exp (-xs)) xs / ((1 + xs) * exp (-xs)) = (-xs ^ 2) / (1 + xs) := by
  have hder : HasDerivAt (fun xs ↦ (1 + xs) * exp (-xs)) _ xs :=
    ((hasDerivAt_id' _).const_add 1).fun_mul (hasDerivAt_id' _).fun_neg.exp
  rw [hder.deriv]
  field_simp
  ring

/-- When the dielectric constant is scaled by lam at fixed effective mass and spacing, the derivative of ln(2t²/U) with respect to lam at lam = 1 equals 2xs²/(1 + xs) − 2, for xs > 0. -/
theorem uhf_binding_log_derivative_wrt_dielectric_at_fixed_mass (xs : ℝ) (hxs : 0 < xs) :
    deriv (fun lam ↦ log (2 * ((1 + xs / lam) * exp ((-xs) / lam) / lam ^ 2) ^ 2 / (5 / (8 * lam ^ 2)))) 1 = 2 * xs ^ 2 / (1 + xs) - 2 := by
  have hder : HasDerivAt (fun lam ↦ log (2 * ((1 + xs / lam) * exp ((-xs) / lam) / lam ^ 2) ^ 2 / (5 / (8 * lam ^ 2)))) _ 1 :=
    ((((((((hasDerivAt_const _ xs).fun_div (hasDerivAt_id' _) (by positivity)).const_add 1).fun_mul ((hasDerivAt_const _ (-xs)).fun_div (hasDerivAt_id' _) (by positivity)).exp).fun_div ((hasDerivAt_id' _).fun_pow 2) (by positivity)).fun_pow 2).const_mul 2).fun_div ((hasDerivAt_const _ 5).fun_div (((hasDerivAt_id' _).fun_pow 2).const_mul 8) (by positivity)) (by positivity)).log (by positivity)
  rw [hder.deriv]
  field_simp
  ring

end ResponseOfHoppingAndUhfBinding
